import Mathlib

/-!
# Fringe current between bar electrodes on an unpatterned gated sheet

Two thin parallel bar electrodes of length W and spacing L lie, without contact resistance, on an infinite, homogeneous, uniformly gated sheet of sheet conductance σ. Current also flows around their ends. For small drain voltage and W ≫ L the conductance is approximately σg, with the shape factor g = W/L + (1 + ln(2πW/L))/π, taken here as given. The resistance is R = 1/(σg). A mobility extracted with the rectangular-channel conductance σW/L is then too high by the fraction δ = (1 + ln(2πa))/(πa), where a = W/L.

In the theorem on the mobility error, x is the aspect ratio a. In the theorem on the resistance intercept, x is the spacing L, y is the full bar length W, and 1/g stands for σR. In both, log is the natural logarithm.
-/

open Real

namespace FringeCurrentBetweenBarElectrodesOn

/-- For aspect ratio x > 0, the derivative of the approximate mobility overestimate δ = (1 + ln(2πx))/(πx) with respect to x is −ln(2πx)/(πx²). -/
theorem mobility_error_deriv_wrt_aspect_ratio (x : ℝ) (hx : 0 < x) :
    deriv (fun x ↦ (1 + log (2 * π * x)) / (π * x)) x = (-log (2 * π * x)) / (π * x ^ 2) := by
  have hder : HasDerivAt (fun x ↦ (1 + log (2 * π * x)) / (π * x)) _ x :=
    ((((hasDerivAt_id' _).const_mul (2 * π)).log (by positivity)).const_add 1).fun_div ((hasDerivAt_id' _).const_mul π) (by positivity)
  rw [hder.deriv]
  field_simp
  ring

/-- For fixed bar length y > 0, the tangent to the scaled resistance σR = 1/g as a function of the spacing, taken at a spacing x > 0 where g = y/x + (1 + ln(2πy/x))/π is nonzero, has at zero spacing the value 1/g − x·d(1/g)/dx = ln(2πy/x)/(πg²). -/
theorem resistance_tangent_intercept_at_zero_spacing (x y : ℝ) (hx : 0 < x) (hy : 0 < y) (hne : y / x + (1 + log (2 * π * y / x)) / π ≠ 0)
    (hne1 : π * (y / x + (1 + log (2 * π * y / x)) / π) ^ 2 ≠ 0) :
    1 / (y / x + (1 + log (2 * π * y / x)) / π) - x * deriv (fun x ↦ 1 / (y / x + (1 + log (2 * π * y / x)) / π)) x = log (2 * π * y / x) / (π * (y / x + (1 + log (2 * π * y / x)) / π) ^ 2) := by
  have hder : HasDerivAt (fun x ↦ 1 / (y / x + (1 + log (2 * π * y / x)) / π)) _ x :=
    (hasDerivAt_const _ 1).fun_div (((hasDerivAt_const _ y).fun_div (hasDerivAt_id' _) (by positivity)).fun_add (((((hasDerivAt_const _ (2 * π * y)).fun_div (hasDerivAt_id' _) (by positivity)).log (by positivity)).const_add 1).div_const π)) hne
  rw [hder.deriv]
  field_simp
  ring

end FringeCurrentBetweenBarElectrodesOn
